import Mathlib

/-!
# Hot-electron injection across a depletion layer with nonzero starting energy

Electrons cross a uniformly doped depletion layer of width W (depletion approximation) toward an oxide. An electron is injected if its last free flight, begun with kinetic energy es, ends with at least the barrier energy bs. With elementary charge q, acceptor density N and permittivity ε, set ks = q²N/(2ε); a flight from depth x gains energy ks(2Wx − x²).

For band-bending energy ks·W² > bs, ds is the least starting depth for injection from rest, Ls = W − ds, and fs = qF_d, where F_d and F_s are the field magnitudes at depth ds and at the interface. For es ≤ bs, the least starting depth is W − Ls√(1 + 2es/(fs·Ls)).

Further, ls is the mean free path, ts is Boltzmann's constant times the starting temperature, and a = ts/(ls·qF_d). A body-bias sweep varies ds and W at fixed ks, bs, ls, ts.
-/

open Real

namespace HotElectronInjectionAcrossADepletion

/-- The derivative of Ls√(1 + 2es/(fs·Ls)), the distance from the depletion edge to the least starting depth, with respect to the starting energy es is 1/fs at es = 0. -/
theorem starting_depth_reduction_per_energy_at_rest (Ls fs : ℝ) (hLs : 0 < Ls) (hfs : 0 < fs) :
    deriv (fun es ↦ Ls * √(1 + 2 * es / (fs * Ls))) 0 = 1 / fs := by
  have hder : HasDerivAt (fun es ↦ Ls * √(1 + 2 * es / (fs * Ls))) _ 0 :=
    (((((hasDerivAt_id' _).const_mul 2).div_const (fs * Ls)).const_add 1).sqrt (by positivity)).const_mul Ls
  rw [hder.deriv]
  grind

/-- For the depletion width W = bs/(2·ks·ds) + ds/2, the energy ks(2W·ds − ds²) gained in a flight from depth ds equals the barrier energy bs. -/
theorem depletion_width_satisfies_barrier_condition (ds ks bs : ℝ) (hds : 0 < ds) (hks : 0 < ks) (hbs : 0 < bs) :
    ks * (2 * (bs / (2 * ks * ds) + ds / 2) * ds - ds ^ 2) = bs := by
  field_simp
  ring

/-- With W = bs/(2·ks·ds) + ds/2, the force qF_d = 2ks(W − ds) on an electron at depth ds equals bs/ds − ks·ds. -/
theorem field_force_at_threshold_depth (ds ks bs : ℝ) (hds : 0 < ds) (hks : 0 < ks) (hbs : 0 < bs) :
    2 * ks * (bs / (2 * ks * ds) + ds / 2 - ds) = bs / ds - ks * ds := by
  field_simp
  ring

/-- With W = bs/(2·ks·ds) + ds/2, the force qF_s = 2ks·W on an electron at the interface equals bs/ds + ks·ds. -/
theorem field_force_at_interface (ds ks bs : ℝ) (hds : 0 < ds) (hks : 0 < ks) (hbs : 0 < bs) :
    2 * ks * (bs / (2 * ks * ds) + ds / 2) = bs / ds + ks * ds := by
  field_simp

/-- At fixed bs and ks, the derivative of qF_d = bs/ds − ks·ds with respect to ds is −qF_s/ds, where qF_s = bs/ds + ks·ds. -/
theorem deriv_field_force_along_bias_sweep (ds ks bs : ℝ) (hds : 0 < ds) (hks : 0 < ks) (hbs : 0 < bs) :
    deriv (fun ds ↦ bs / ds - ks * ds) ds = (-(bs / ds + ks * ds)) / ds := by
  have hder : HasDerivAt (fun ds ↦ bs / ds - ks * ds) _ ds :=
    ((hasDerivAt_const _ bs).fun_div (hasDerivAt_id' _) (by positivity)).fun_sub ((hasDerivAt_id' _).const_mul ks)
  rw [hder.deriv]
  field_simp
  ring

/-- At fixed bs, ks, ls and ts, and for nonzero qF_d = bs/ds − ks·ds, the derivative of a = ts/(ls·qF_d) with respect to ds is a·qF_s/(qF_d·ds), where qF_s = bs/ds + ks·ds. -/
theorem deriv_thermal_to_field_energy_ratio_along_bias_sweep (ls ds ks bs ts : ℝ) (hls : 0 < ls) (hds : 0 < ds) (hks : 0 < ks) (hbs : 0 < bs)
    (hts : 0 < ts) (hne : ls * (bs / ds - ks * ds) ≠ 0) (hne1 : (bs / ds - ks * ds) * ds ≠ 0) :
    deriv (fun ds ↦ ts / (ls * (bs / ds - ks * ds))) ds = ts / (ls * (bs / ds - ks * ds)) * (bs / ds + ks * ds) / ((bs / ds - ks * ds) * ds) := by
  have hder : HasDerivAt (fun ds ↦ ts / (ls * (bs / ds - ks * ds))) _ ds :=
    (hasDerivAt_const _ ts).fun_div ((((hasDerivAt_const _ bs).fun_div (hasDerivAt_id' _) (by positivity)).fun_sub ((hasDerivAt_id' _).const_mul ks)).const_mul ls) hne
  rw [hder.deriv]
  field_simp
  ring

end HotElectronInjectionAcrossADepletion
